import Mathlib

/-!
# Nucleation of AuSn₄ in a composition gradient

An AuSn₄ nucleus forms in a Au–Sn melt whose atomic fraction of Au is y = 1/5 + G·z, with fixed gradient G and z counted towards the gold. The nucleus inherits the melt's composition, touches no wall and is free of stress. Forming it costs −gg + (kk/2)(y − 1/5)² per volume and sg per area of outer face.

The cube has edge 2r, two faces normal to z and its centre at z = s (s = 0 unless stated). In the two-cell model it is halved at its mid-plane normal to z, and each half takes its mean composition.

For a nucleus energy a·r² − b·r³ + q·G²·r⁵, with r the half-edge or the sphere's radius, a barrier followed by a local minimum exists exactly for 0 < G² < b³/(5a²q). This bound is called the threshold.
-/

open Real

namespace NucleationOfAusnInAComposition

/-- For the centred cube, the face energy and the energies of the two cells add up to 24·sg·r² − 8·gg·r³ + kk·G²·r⁵. -/
theorem two_cell_cube_energy (r G sg gg kk : ℝ) (hr : 0 < r) (hG : 0 < G) (hsg : 0 < sg) (hgg : 0 < gg) (hkk : 0 < kk) :
    24 * sg * r ^ 2 + 4 * r ^ 3 * ((-gg) + kk * (G * r / 2) ^ 2 / 2) + 4 * r ^ 3 * ((-gg) + kk * ((-G) * r / 2) ^ 2 / 2) = 24 * sg * r ^ 2 - 8 * gg * r ^ 3 + kk * G ^ 2 * r ^ 5 := by
  ring

/-- With the cube's centre at z = s, the composition-dependent energy of the two cells is that of the centred cube plus 4·kk·G²·s²·r³. -/
theorem composition_energy_of_shifted_cube (r G kk s : ℝ) (hr : 0 < r) (hG : 0 < G) (hkk : 0 < kk) :
    4 * r ^ 3 * kk / 2 * G ^ 2 * ((s + r / 2) ^ 2 + (s - r / 2) ^ 2) = kk * G ^ 2 * r ^ 5 + 4 * kk * G ^ 2 * s ^ 2 * r ^ 3 := by
  ring

/-- With the two-cell cube's coefficients a = 24·sg, b = 8·gg and q = kk, the threshold for G² equals 8·gg³/(45·sg²·kk). -/
theorem threshold_two_cell_cube (sg gg kk : ℝ) (hsg : 0 < sg) (hgg : 0 < gg) (hkk : 0 < kk) :
    (8 * gg) ^ 3 / (5 * (24 * sg) ^ 2 * kk) = 8 * gg ^ 3 / (45 * sg ^ 2 * kk) := by
  ring

/-- With the coefficients of a cube that keeps the continuous profile, a = 24·sg, b = 8·gg and q = 4·kk/3, the threshold for G² equals 2·gg³/(15·sg²·kk). -/
theorem threshold_continuous_cube (sg gg kk : ℝ) (hsg : 0 < sg) (hgg : 0 < gg) (hkk : 0 < kk) :
    (8 * gg) ^ 3 / (5 * (24 * sg) ^ 2 * (4 * kk / 3)) = 2 * gg ^ 3 / (15 * sg ^ 2 * kk) := by
  ring

/-- With the coefficients of a sphere that keeps the continuous profile, a = 4π·sg, b = 4π·gg/3 and q = 2π·kk/15, the threshold for G² equals 2·gg³/(9·sg²·kk). -/
theorem threshold_continuous_sphere (sg gg kk : ℝ) (hsg : 0 < sg) (hgg : 0 < gg) (hkk : 0 < kk) :
    (4 * π * gg / 3) ^ 3 / (5 * (4 * π * sg) ^ 2 * (2 * π * kk / 15)) = 2 * gg ^ 3 / (9 * sg ^ 2 * kk) := by
  field_simp
  ring

end NucleationOfAusnInAComposition
